import Mathlib

/-!
# Excess quantities and the equimolar plane at a crystal–melt interface

A planar interface separates a crystal at low z from its melt at high z. A window normal to the interface runs from 0 to Ls, with both ends in bulk, and contains N1 atoms and the energy E1 per cross-sectional area. The bulk number densities are p in the crystal and q in the melt; the bulk energy densities are va in the crystal and v in the melt.

A dividing plane lies at position y, and s is its displacement towards the melt. The excess of atoms per area is N1 − p·y − q·(Ls − y), and the excess energy per area is E1 − va·y − v·(Ls − y). A change of the energy zero adds the energy k to each atom. The equimolar plane, where the excess of atoms vanishes, lies at zf = (N1 − q·Ls)/(p − q), for p ≠ q.
-/

open Real

namespace ExcessQuantitiesAndTheEquimolarPlane

/-- Displacing the dividing plane by s towards the melt lowers the excess of atoms per area by s times the crystal density minus the melt density. -/
theorem excess_atoms_after_plane_displacement (N1 p q Ls y s : ℝ) (hN1 : 0 < N1) (hp : 0 < p) (hq : 0 < q) (hLs : 0 < Ls) (hy : 0 < y)
    (hs : 0 < s) :
    N1 - p * (y + s) - q * (Ls - y - s) = N1 - p * y - q * (Ls - y) - (p - q) * s := by
  ring

/-- When the energy zero is changed so that each atom gains the energy k, the excess energy per area changes by k times the excess of atoms per area at the same plane. -/
theorem excess_energy_after_shift_of_energy_zero (N1 p q Ls y k E1 va v : ℝ) (hN1 : 0 < N1) (hp : 0 < p) (hq : 0 < q) (hLs : 0 < Ls)
    (hy : 0 < y) (hk : 0 < k) (hE1 : 0 < E1) (hva : 0 < va) (hv : 0 < v) :
    E1 + k * N1 - (va + k * p) * y - (v + k * q) * (Ls - y) = E1 - va * y - v * (Ls - y) + k * (N1 - p * y - q * (Ls - y)) := by
  ring

/-- The derivative of the equimolar position with respect to the crystal density, with the other quantities fixed, is −zf/(p − q). -/
theorem deriv_equimolar_position_wrt_crystal_density (N1 p q Ls zf : ℝ) (hN1 : 0 < N1) (hp : 0 < p) (hq : 0 < q) (hLs : 0 < Ls)
    (hne : p - q ≠ 0) (ezf : zf = (N1 - q * Ls) / (p - q)) :
    deriv (fun p ↦ (N1 - q * Ls) / (p - q)) p = (-zf) / (p - q) := by
  subst ezf
  have hder : HasDerivAt (fun p ↦ (N1 - q * Ls) / (p - q)) _ p :=
    (hasDerivAt_const _ (N1 - q * Ls)).fun_div ((hasDerivAt_id' _).sub_const q) hne
  rw [hder.deriv]
  field_simp
  ring

/-- The derivative of the equimolar position with respect to the melt density, with the other quantities fixed, is −(Ls − zf)/(p − q). -/
theorem deriv_equimolar_position_wrt_melt_density (N1 p q Ls zf : ℝ) (hN1 : 0 < N1) (hp : 0 < p) (hq : 0 < q) (hLs : 0 < Ls)
    (hne : p - q ≠ 0) (ezf : zf = (N1 - q * Ls) / (p - q)) :
    deriv (fun q ↦ (N1 - q * Ls) / (p - q)) q = (-(Ls - zf)) / (p - q) := by
  subst ezf
  have hder : HasDerivAt (fun q ↦ (N1 - q * Ls) / (p - q)) _ q :=
    (((hasDerivAt_id' _).mul_const Ls).const_sub N1).fun_div ((hasDerivAt_id' _).const_sub p) hne
  rw [hder.deriv]
  field_simp
  ring

/-- The derivatives of the equimolar position with respect to the crystal density and to the melt density add up to −Ls/(p − q). -/
theorem sum_of_density_derivs_of_equimolar_position (N1 p q Ls : ℝ) (hN1 : 0 < N1) (hp : 0 < p) (hq : 0 < q) (hLs : 0 < Ls) (hne : p - q ≠ 0) :
    deriv (fun p ↦ (N1 - q * Ls) / (p - q)) p + deriv (fun q ↦ (N1 - q * Ls) / (p - q)) q = (-Ls) / (p - q) := by
  have hder1 : HasDerivAt (fun p ↦ (N1 - q * Ls) / (p - q)) _ p :=
    (hasDerivAt_const _ (N1 - q * Ls)).fun_div ((hasDerivAt_id' _).sub_const q) hne
  have hder2 : HasDerivAt (fun q ↦ (N1 - q * Ls) / (p - q)) _ q :=
    (((hasDerivAt_id' _).mul_const Ls).const_sub N1).fun_div ((hasDerivAt_id' _).const_sub p) hne
  rw [hder1.deriv, hder2.deriv]
  field_simp
  ring

end ExcessQuantitiesAndTheEquimolarPlane
